import Mathlib

/-!
# Temperature sensitivity of a free-evaporation source

A source at uniform temperature Ts evaporates freely into vacuum. Its vapour is an ideal gas of atoms of mass ms, the condensed phase has negligible volume, and the molar enthalpy of evaporation Hs is constant. Rs is the gas constant and ks is Boltzmann's constant. Up to a constant factor, the vapour pressure is p = exp(−Hs/(Rs·Ts)). The deposition rate is proportional to the Hertz–Knudsen flux J = α·p/√(2π·ms·ks·Ts), and its sensitivity is S = Ts·d(ln J)/dTs. Constant factors in p and in the evaporation coefficient α are omitted. The coefficient α is either constant or thermally activated, proportional to exp(−(Es/Rs)·(1/Ts − 1/Tz)), with molar activation energy Es and reference temperature Tz. The relative temperature change xs is defined by Ts = Tz·(1 + xs), and bs stands for Hs/(Rs·Tz). All quantities except xs are positive.
-/

open Real

namespace TemperatureSensitivityOfAFreeEvaporation

/-- The vapour pressure p = exp(−Hs/(Rs·Ts)) satisfies the Clausius–Clapeyron equation dp/dTs = Hs/(Ts·V), where V = Rs·Ts/p is the molar volume of the ideal vapour. -/
theorem vapour_pressure_satisfies_clausius_clapeyron (Ts Hs Rs : ℝ) (hTs : 0 < Ts) (hHs : 0 < Hs) (hRs : 0 < Rs) :
    deriv (fun Ts ↦ exp ((-Hs) / (Rs * Ts))) Ts = Hs / (Ts * (Rs * Ts / exp ((-Hs) / (Rs * Ts)))) := by
  have hder : HasDerivAt (fun Ts ↦ exp ((-Hs) / (Rs * Ts))) _ Ts :=
    ((hasDerivAt_const _ (-Hs)).fun_div ((hasDerivAt_id' _).const_mul Rs) (by positivity)).exp
  rw [hder.deriv]
  field_simp
  ring

/-- With a constant evaporation coefficient, the sensitivity Ts·d(ln J)/dTs of the Hertz–Knudsen flux equals Hs/(Rs·Ts) − 1/2. -/
theorem flux_sensitivity_with_constant_evaporation_coefficient (Ts Hs Rs ms ks : ℝ) (hTs : 0 < Ts) (hHs : 0 < Hs) (hRs : 0 < Rs) (hms : 0 < ms)
    (hks : 0 < ks) :
    Ts * deriv (fun Ts ↦ log (exp ((-Hs) / (Rs * Ts)) / √(2 * π * ms * ks * Ts))) Ts = Hs / (Rs * Ts) - 1 / 2 := by
  have hder : HasDerivAt (fun Ts ↦ log (exp ((-Hs) / (Rs * Ts)) / √(2 * π * ms * ks * Ts))) _ Ts :=
    (((hasDerivAt_const _ (-Hs)).fun_div ((hasDerivAt_id' _).const_mul Rs) (by positivity)).exp.fun_div (((hasDerivAt_id' _).const_mul (2 * π * ms * ks)).sqrt (by positivity)) (by positivity)).log (by positivity)
  rw [hder.deriv]
  field_simp
  rw [Real.sq_sqrt (by positivity)]
  ring

/-- The rate relative to its value at the reference temperature, exp(bs·xs/(1 + xs) − ln(1 + xs)/2) for a constant evaporation coefficient, has derivative bs − 1/2 with respect to xs at xs = 0. -/
theorem slope_of_rate_ratio_at_reference_temperature (bs : ℝ) (hbs : 0 < bs) :
    deriv (fun xs ↦ exp (bs * xs / (1 + xs) - log (1 + xs) / 2)) 0 = bs - 1 / 2 := by
  have hder : HasDerivAt (fun xs ↦ exp (bs * xs / (1 + xs) - log (1 + xs) / 2)) _ 0 :=
    ((((hasDerivAt_id' _).const_mul bs).fun_div ((hasDerivAt_id' _).const_add 1) (by positivity)).fun_sub ((((hasDerivAt_id' _).const_add 1).log (by positivity)).div_const 2)).exp
  rw [hder.deriv]
  norm_num

/-- The sensitivity S = Hs/(Rs·Ts) − 1/2 satisfies Ts·dS/dTs = −Hs/(Rs·Ts). -/
theorem derivative_of_sensitivity_with_respect_to_log_temperature (Ts Hs Rs : ℝ) (hTs : 0 < Ts) (hHs : 0 < Hs) (hRs : 0 < Rs) :
    Ts * deriv (fun Ts ↦ Hs / (Rs * Ts) - 1 / 2) Ts = (-Hs) / (Rs * Ts) := by
  have hder : HasDerivAt (fun Ts ↦ Hs / (Rs * Ts) - 1 / 2) _ Ts :=
    ((hasDerivAt_const _ Hs).fun_div ((hasDerivAt_id' _).const_mul Rs) (by positivity)).sub_const (1 / 2)
  rw [hder.deriv]
  field_simp
  ring

/-- With a thermally activated evaporation coefficient of activation energy Es, the sensitivity Ts·d(ln J)/dTs of the Hertz–Knudsen flux equals (Hs + Es)/(Rs·Ts) − 1/2. -/
theorem flux_sensitivity_with_activated_evaporation_coefficient (Ts Tz Hs Rs Es ms ks : ℝ) (hTs : 0 < Ts) (hTz : 0 < Tz) (hHs : 0 < Hs) (hRs : 0 < Rs)
    (hEs : 0 < Es) (hms : 0 < ms) (hks : 0 < ks) :
    Ts * deriv (fun Ts ↦ log (exp ((-Es) / Rs * (1 / Ts - 1 / Tz)) * exp ((-Hs) / (Rs * Ts)) / √(2 * π * ms * ks * Ts))) Ts = (Hs + Es) / (Rs * Ts) - 1 / 2 := by
  have hder : HasDerivAt (fun Ts ↦ log (exp ((-Es) / Rs * (1 / Ts - 1 / Tz)) * exp ((-Hs) / (Rs * Ts)) / √(2 * π * ms * ks * Ts))) _ Ts :=
    ((((((hasDerivAt_const _ 1).fun_div (hasDerivAt_id' _) (by positivity)).sub_const (1 / Tz)).const_mul ((-Es) / Rs)).exp.fun_mul ((hasDerivAt_const _ (-Hs)).fun_div ((hasDerivAt_id' _).const_mul Rs) (by positivity)).exp).fun_div (((hasDerivAt_id' _).const_mul (2 * π * ms * ks)).sqrt (by positivity)) (by positivity)).log (by positivity)
  rw [hder.deriv]
  field_simp
  rw [Real.sq_sqrt (by positivity)]
  ring

end TemperatureSensitivityOfAFreeEvaporation
